import Mathlib

/-!
# Franck–Condon moments of displaced oscillators and a bound on the continuum weight

A diatomic molecule absorbs from vibrational level n (Born–Oppenheimer approximation, no rotation). With U the upper minus the lower potential, the Franck–Condon distribution of transition energies has the variance of U in that level. Its third central moment is that of U plus (hb²/(2·mm))⟨(dU/dx)²⟩. Here mm is the reduced mass, hb is ħ, and x is the bond length minus its lower-state equilibrium value.

The first three theorems concern harmonic potentials of equal angular frequency om with minima at x = 0 (lower) and x = xd (upper). Ssym = mm·om·xd²/(2·hb) is the Huang–Rhys factor, and ⟨x²⟩ = (2n + 1)·hb/(2·mm·om) is assumed.

The last two concern an upper potential that dissociates. The distribution has standard deviation sg, and the continuum threshold lies et > 0 above its mean. For any auxiliary energy t ≥ 0, the continuum weight is at most (sg² + t²)/(et + t)².
-/

open Real

namespace FranckCondonMomentsOfDisplacedOscillators

/-- Apart from the energy of the upper minimum, the difference of the two harmonic potentials is Ssym·hb·om − mm·om²·xd·x, which is linear in x. -/
theorem displaced_oscillator_difference_potential_is_linear (x mm om hb xd Ssym : ℝ) (hmm : 0 < mm) (hom : 0 < om) (hhb : 0 < hb) (hxd : 0 < xd)
    (eSsym : Ssym = mm * om * xd ^ 2 / (2 * hb)) :
    mm * om ^ 2 * (x - xd) ^ 2 / 2 - mm * om ^ 2 * x ^ 2 / 2 = Ssym * hb * om - mm * om ^ 2 * xd * x := by
  subst eSsym
  field_simp
  ring

/-- The squared slope of the difference potential, (mm·om²·xd)², times the mean square displacement (2n + 1)·hb/(2·mm·om) equals Ssym·(2n + 1)·(hb·om)². -/
theorem squared_slope_times_mean_square_displacement (mm om hb xd n Ssym : ℝ) (hmm : 0 < mm) (hom : 0 < om) (hhb : 0 < hb) (hxd : 0 < xd)
    (eSsym : Ssym = mm * om * xd ^ 2 / (2 * hb)) :
    (mm * om ^ 2 * xd) ^ 2 * (2 * n + 1) * hb / (2 * mm * om) = Ssym * (2 * n + 1) * (hb * om) ^ 2 := by
  subst eSsym
  field_simp

/-- For the displaced oscillators, the slope term of the third central moment, hb²/(2·mm) times (mm·om²·xd)², equals Ssym·(hb·om)³. -/
theorem third_moment_slope_term_in_huang_rhys_factor (mm om hb xd Ssym : ℝ) (hmm : 0 < mm) (hom : 0 < om) (hhb : 0 < hb) (hxd : 0 < xd)
    (eSsym : Ssym = mm * om * xd ^ 2 / (2 * hb)) :
    hb ^ 2 / (2 * mm) * (mm * om ^ 2 * xd) ^ 2 = Ssym * (hb * om) ^ 3 := by
  subst eSsym
  field_simp

/-- For t > 0, the derivative of the bound (sg² + t²)/(et + t)² with respect to t is 2(t·et − sg²)/(et + t)³. -/
theorem derivative_of_continuum_weight_bound (t sg et : ℝ) (ht : 0 < t) (hsg : 0 < sg) (het : 0 < et) :
    deriv (fun t ↦ (sg ^ 2 + t ^ 2) / (et + t) ^ 2) t = 2 * (t * et - sg ^ 2) / (et + t) ^ 3 := by
  have hder : HasDerivAt (fun t ↦ (sg ^ 2 + t ^ 2) / (et + t) ^ 2) _ t :=
    (((hasDerivAt_id' _).fun_pow 2).const_add (sg ^ 2)).fun_div (((hasDerivAt_id' _).const_add et).fun_pow 2) (by positivity)
  rw [hder.deriv]
  field_simp
  ring

/-- At t = sg²/et, the bound (sg² + t²)/(et + t)² takes the value sg²/(sg² + et²), the expression in Cantelli's inequality. -/
theorem continuum_weight_bound_at_stationary_point (sg et : ℝ) (hsg : 0 < sg) (het : 0 < et) :
    (sg ^ 2 + (sg ^ 2 / et) ^ 2) / (et + sg ^ 2 / et) ^ 2 = sg ^ 2 / (sg ^ 2 + et ^ 2) := by
  field_simp
  ring

end FranckCondonMomentsOfDisplacedOscillators
